import Mathlib

/-!
# Telegraph amplitude of a floating-gate cell

A trap in the tunnel oxide of a floating-gate cell exchanges one electron, of charge −qs, with the channel, switching the threshold voltage by the telegraph amplitude A. Premises: the channel is uniform, threshold corresponds to a fixed surface potential, capacitances are constant, the trap couples only to the plates of the parallel-plate oxide capacitor, the floating-gate charge is fixed, and only the control gate is swept.

The floating gate has capacitance ct to the channel, cc to the control gate and cp to the remaining electrodes; ce = cc + cp, and gs = cc/(ct + ce) is the gate coupling. u is the trap's distance from the channel divided by the oxide thickness. Charge balance gives the expression the theorems start from:

A = qs·(1 − u)/(gs·ct) + qs·u/cc.

The first term compensates the charge induced on the channel, the second that induced on the floating gate.
-/

open Real

namespace TelegraphAmplitudeOfAFloatingGate

/-- For a trap at the floating gate (u = 1), the amplitude equals qs/cc, the threshold shift of one stored electron. -/
theorem amplitude_for_trap_at_floating_gate (ct cc cp qs : ℝ) (hct : 0 < ct) (hcc : 0 < cc) (hcp : 0 < cp) (hqs : 0 < qs) :
    qs * (1 - 1) / (cc / (ct + (cc + cp)) * ct) + qs * 1 / cc = qs / cc := by
  ring

/-- The floating-gate term of the amplitude divided by the channel term, taken to be nonzero, equals ct·u/((ct + ce)·(1 − u)). -/
theorem ratio_of_floating_gate_term_to_channel_term (ct cc cp qs u ce gs : ℝ) (hct : 0 < ct) (hcc : 0 < cc) (hcp : 0 < cp) (hqs : 0 < qs)
    (hu : 0 < u) (hne : qs * (1 - u) / (gs * ct) ≠ 0) (hne1 : (ct + ce) * (1 - u) ≠ 0)
    (ece : ce = cc + cp) (egs : gs = cc / (ct + ce)) :
    qs * u / cc / (qs * (1 - u) / (gs * ct)) = ct * u / ((ct + ce) * (1 - u)) := by
  subst egs ece
  field_simp

/-- At fixed ct, cp, qs and u, the derivative of the amplitude with respect to the control-gate capacitance cc is −(qs + cp·qs·(1 − u)/ct)/cc². -/
theorem amplitude_deriv_wrt_control_gate_capacitance (ct cc cp qs u : ℝ) (hct : 0 < ct) (hcc : 0 < cc) (hcp : 0 < cp) (hqs : 0 < qs)
    (hu : 0 < u) :
    deriv (fun cc ↦ qs * (1 - u) / (cc / (ct + (cc + cp)) * ct) + qs * u / cc) cc = (-(qs + cp * qs * (1 - u) / ct)) / cc ^ 2 := by
  have hder : HasDerivAt (fun cc ↦ qs * (1 - u) / (cc / (ct + (cc + cp)) * ct) + qs * u / cc) _ cc :=
    ((hasDerivAt_const _ (qs * (1 - u))).fun_div (((hasDerivAt_id' _).fun_div (((hasDerivAt_id' _).add_const cp).const_add ct) (by positivity)).mul_const ct) (by positivity)).fun_add ((hasDerivAt_const _ (qs * u)).fun_div (hasDerivAt_id' _) (by positivity))
  rw [hder.deriv]
  field_simp
  ring

/-- The number of stored electrons that would give the same threshold shift as the trap, cc·A/qs, has derivative (1 − u)/ct with respect to cc at fixed ct, cp, qs and u. This slope is independent of cc. -/
theorem equivalent_electron_number_deriv_wrt_control_gate_capacitance (ct cc cp qs u : ℝ) (hct : 0 < ct) (hcc : 0 < cc) (hcp : 0 < cp) (hqs : 0 < qs)
    (hu : 0 < u) :
    deriv (fun cc ↦ cc * (qs * (1 - u) / (cc / (ct + (cc + cp)) * ct) + qs * u / cc) / qs) cc = (1 - u) / ct := by
  have hder : HasDerivAt (fun cc ↦ cc * (qs * (1 - u) / (cc / (ct + (cc + cp)) * ct) + qs * u / cc) / qs) _ cc :=
    ((hasDerivAt_id' _).fun_mul (((hasDerivAt_const _ (qs * (1 - u))).fun_div (((hasDerivAt_id' _).fun_div (((hasDerivAt_id' _).add_const cp).const_add ct) (by positivity)).mul_const ct) (by positivity)).fun_add ((hasDerivAt_const _ (qs * u)).fun_div (hasDerivAt_id' _) (by positivity)))).div_const qs
  rw [hder.deriv]
  field_simp
  ring

end TelegraphAmplitudeOfAFloatingGate
